import Mathlib

/-!
# Measuring time and number of gradient directions in magnetic resonance imaging

Spins with transverse relaxation time T₂ and diffusion coefficient D are imaged by readouts along rays that fill a sphere of radius K = π/x in wave-number space; x is the voxel edge. A voxel counts as resolved if relaxation and diffusion leave at least 1/e of the amplitude at K.

In the first theorem, a = π√(DT₂/3) is the crossover length between relaxation and diffusion. The longest resolving readout lasts T₂/(1 + a²/x²). With Johnson noise and fixed sample, field, coil, repetition time and signal-to-noise ratio, the shortest measuring time is then proportional to (1 + a²/x²)/x⁶. Here log is the natural logarithm, and the derivative is taken with respect to x.

In the second theorem, a is instead the diameter of a sphere containing the object. The area per ray at radius K is required not to exceed the squared Nyquist spacing (2π/a)².
-/

open Real

namespace MeasuringTimeAndNumberOfGradient

/-- For positive voxel edge x and crossover length a, the factor (1 + a²/x²)/x⁶ in the shortest measuring time has logarithmic slope −(6 + 2p) with respect to x, where p = a²/(a² + x²). -/
theorem log_slope_of_shortest_measuring_time (x a : ℝ) (hx : 0 < x) (ha : 0 < a) :
    x * deriv (fun x ↦ log ((1 + a ^ 2 / x ^ 2) / x ^ 6)) x = -(6 + 2 * a ^ 2 / (a ^ 2 + x ^ 2)) := by
  have hder : HasDerivAt (fun x ↦ log ((1 + a ^ 2 / x ^ 2) / x ^ 6)) _ x :=
    ((((hasDerivAt_const _ (a ^ 2)).fun_div ((hasDerivAt_id' _).fun_pow 2) (by positivity)).const_add 1).fun_div ((hasDerivAt_id' _).fun_pow 6) (by positivity)).log (by positivity)
  rw [hder.deriv]
  field_simp
  ring

/-- For positive voxel edge x and object diameter a, the area of the wave-number sphere of radius π/x divided by the squared Nyquist spacing (2π/a)² equals π(a/x)². This ratio is the lower bound that the sampling criterion sets on the number of rays. -/
theorem sphere_area_over_squared_nyquist_spacing (x a : ℝ) (hx : 0 < x) (ha : 0 < a) :
    4 * π * (π / x) ^ 2 / (2 * π / a) ^ 2 = π * (a / x) ^ 2 := by
  field_simp
  ring

end MeasuringTimeAndNumberOfGradient
